import Mathlib

/-!
# Temperature offset of a wafer above a gas-filled gap

A wafer lies above a hotter susceptor, separated by a gas-filled gap of width gg. The steady upward heat flux qq crosses the gap by conduction, with constant gas conductivity kk, and by radiation, linearised with constant conductance hh per unit area. The offset, susceptor temperature minus temperature of the wafer's lower face, is then qq / (kk/gg + hh). The susceptor's absolute temperature tt is fixed.

With u(z) the temperature drop from the susceptor to height z, the gap functional is (kk/2)∫u′² dz + (hh/2)u(gg)² − qq·u(gg), with minimum −qq²/(2(kk/gg + hh)).

In the last theorem the flux is qq at gap gg and falls by ht per kelvin of further cooling of the lower face. The variable x is the offset in the first theorem and the varying gap width in the last.
-/

open Real

namespace TemperatureOffsetOfAWaferAbove

/-- The difference between the fourth powers of the susceptor and wafer temperatures has derivative 4 tt³ with respect to the offset, taken at zero offset. -/
theorem deriv_fourth_power_difference_at_zero_offset (tt : ℝ) (htt : 0 < tt) :
    deriv (fun x ↦ tt ^ 4 - (tt - x) ^ 4) 0 = 4 * tt ^ 3 := by
  have hder : HasDerivAt (fun x ↦ tt ^ 4 - (tt - x) ^ 4) _ 0 :=
    (((hasDerivAt_id' _).const_sub tt).fun_pow 4).const_sub (tt ^ 4)
  rw [hder.deriv]
  ring

/-- At fixed heat flux, the derivative of the offset with respect to the gap width is qq (kk/gg²) / (kk/gg + hh)². -/
theorem deriv_offset_wrt_gap_at_fixed_flux (qq kk gg hh : ℝ) (hqq : 0 < qq) (hkk : 0 < kk) (hgg : 0 < gg) (hhh : 0 < hh) :
    deriv (fun gg ↦ qq / (kk / gg + hh)) gg = qq * (kk / gg ^ 2) / (kk / gg + hh) ^ 2 := by
  have hder : HasDerivAt (fun gg ↦ qq / (kk / gg + hh)) _ gg :=
    (hasDerivAt_const _ qq).fun_div (((hasDerivAt_const _ kk).fun_div (hasDerivAt_id' _) (by positivity)).add_const hh) (by positivity)
  rw [hder.deriv]
  ring

/-- At fixed heat flux, the derivative of the functional's minimum value with respect to the gap width is −kk/(2 gg²) times the square of the offset. -/
theorem deriv_minimum_of_gap_functional_wrt_gap (qq kk gg hh : ℝ) (hqq : 0 < qq) (hkk : 0 < kk) (hgg : 0 < gg) (hhh : 0 < hh) :
    deriv (fun gg ↦ (-qq ^ 2) / (2 * (kk / gg + hh))) gg = (-kk) * (qq / (kk / gg + hh)) ^ 2 / (2 * gg ^ 2) := by
  have hder : HasDerivAt (fun gg ↦ (-qq ^ 2) / (2 * (kk / gg + hh))) _ gg :=
    (hasDerivAt_const _ (-qq ^ 2)).fun_div ((((hasDerivAt_const _ kk).fun_div (hasDerivAt_id' _) (by positivity)).add_const hh).const_mul 2) (by positivity)
  rw [hder.deriv]
  field_simp
  ring

/-- When the heat flux falls by ht per kelvin of further cooling, the derivative of the offset with respect to the gap width, taken at gap gg, is kk/gg² times the offset there, divided by kk/gg + hh + ht. -/
theorem deriv_offset_wrt_gap_with_flux_feedback (qq kk gg hh ht : ℝ) (hqq : 0 < qq) (hkk : 0 < kk) (hgg : 0 < gg) (hhh : 0 < hh)
    (hht : 0 < ht) :
    deriv (fun x ↦ (qq + ht * qq / (kk / gg + hh)) / (kk / x + hh + ht)) gg = kk / gg ^ 2 * (qq / (kk / gg + hh)) / (kk / gg + hh + ht) := by
  have hder : HasDerivAt (fun x ↦ (qq + ht * qq / (kk / gg + hh)) / (kk / x + hh + ht)) _ gg :=
    (hasDerivAt_const _ (qq + ht * qq / (kk / gg + hh))).fun_div ((((hasDerivAt_const _ kk).fun_div (hasDerivAt_id' _) (by positivity)).add_const hh).add_const ht) (by positivity)
  rw [hder.deriv]
  field_simp
  ring

end TemperatureOffsetOfAWaferAbove
